import Mathlib

/-!
# Resonance energy of benzene in a Hückel model with overlap

Benzene's six π electrons are treated in a Hückel model with nearest-neighbour overlap matrix S, one-electron matrix h = κ(1−S), κ > 0, and no two-electron integrals. The overlap is p across bonds 12, 34, 56 and q across the others, with 0 < q < 2p and p+q < 1. In the regular hexagon, p is the common overlap. An eigenvalue z of S−1 gives the orbital energy −κf(z), where f(z) = z/(1+z).

The following energies are taken as given. The delocalised determinant has π energy −2κ[f(p+q)+2f(w)], where w = √(p²−pq+q²). The Kekulé determinant, with a doubly occupied bonding orbital on each of bonds 12, 34, 56, has π energy −2κ[f(p+q)+2f(xₑ)], where xₑ = p−q/2. The resonance energy at fixed geometry is their difference, Δ = 4κ[f(w)−f(xₑ)].
-/

open Real

namespace ResonanceEnergyOfBenzeneInA

/-- For z > 0, the function f(z) = z/(1+z), which is the orbital energy in units of −κ, has derivative 1/(1+z)² with respect to z. -/
theorem deriv_orbital_energy_function (z : ℝ) (hz : 0 < z) :
    deriv (fun z ↦ z / (1 + z)) z = 1 / (1 + z) ^ 2 := by
  have hder : HasDerivAt (fun z ↦ z / (1 + z)) _ z :=
    (hasDerivAt_id' _).fun_div ((hasDerivAt_id' _).const_add 1) (by positivity)
  rw [hder.deriv]
  ring

/-- For positive overlaps p and q, the quantity w² = p² − pq + q² of the delocalised state equals the square of xₑ = p − q/2 of the Kekulé structure plus 3q²/4. -/
theorem w_sq_eq_xe_sq_add_three_quarters_overlap_sq (p q : ℝ) (hp : 0 < p) (hq : 0 < q) :
    p ^ 2 - p * q + q ^ 2 = (p - q / 2) ^ 2 + 3 * q ^ 2 / 4 := by
  ring

/-- For a regular hexagon with common overlap p > 0, the expression 4[f(p) − f(p/2)] for the resonance energy in units of κ equals 4p/((1+p)(2+p)). -/
theorem regular_hexagon_resonance_energy_closed_form (p : ℝ) (hp : 0 < p) :
    4 * (p / (1 + p) - p / 2 / (1 + p / 2)) = 4 * p / ((1 + p) * (2 + p)) := by
  field_simp
  ring

end ResonanceEnergyOfBenzeneInA
